import Mathlib

/-!
# Weight of the last step in a three-step model of acetone iodination

Acid-catalysed iodination of acetone is modelled as A ⇌ X₁ ⇌ X₂ → P: protonation, proton loss giving the enol, and irreversible capture by iodine. The intermediates are in a steady state. The positive first-order rate constants, which absorb the constant acid and iodine concentrations, are k1, k2, k3 (forward) and km1, km2 (reverse of steps 1 and 2).

Q1 = k1/km1 and Q2 = Q1·k2/km2 are the equilibrium concentration ratios of X₁ and X₂ to A. The constants kap1 = k1, kap2 = Q1·k2 and kap3 = Q2·k3 give each step's forward rate per concentration of A if all earlier steps were at equilibrium. The observed rate constant is taken in its steady-state form, ksum = 1/(1/kap1 + 1/kap2 + 1/kap3). The weight w3 = ksum/kap3 is step 3's share of 1/ksum. Step 2 has forward commitment Com = k2/km1 and reverse commitment kap2/kap3.
-/

open Real

namespace WeightOfTheLastStepIn

/-- The reverse commitment kap2/kap3 equals km2/k3, the rate constant for the enol's return to protonated acetone divided by that for its capture by iodine. -/
theorem reverse_commitment_eq_return_over_capture (k1 km1 k2 km2 k3 Q1 kap2 Q2 kap3 : ℝ) (hk1 : 0 < k1) (hkm1 : 0 < km1) (hk2 : 0 < k2)
    (hkm2 : 0 < km2) (hk3 : 0 < k3) (eQ1 : Q1 = k1 / km1) (ekap2 : kap2 = Q1 * k2)
    (eQ2 : Q2 = Q1 * k2 / km2) (ekap3 : kap3 = Q2 * k3) :
    kap2 / kap3 = km2 / k3 := by
  subst ekap3 eQ2 ekap2 eQ1
  field_simp

/-- The weight w3 of the capture step equals r/(k3 + r), where r = km2/(1 + Com) is the enol's return rate constant divided by one plus the forward commitment. -/
theorem capture_step_weight_in_terms_of_forward_commitment (k1 km1 k2 km2 k3 Com Q1 Q2 kap3 kap1 kap2 ksum w3 : ℝ) (hk1 : 0 < k1) (hkm1 : 0 < km1)
    (hk2 : 0 < k2) (hkm2 : 0 < km2) (hk3 : 0 < k3) (eCom : Com = k2 / km1)
    (eQ1 : Q1 = k1 / km1) (eQ2 : Q2 = Q1 * k2 / km2) (ekap3 : kap3 = Q2 * k3)
    (ekap1 : kap1 = k1) (ekap2 : kap2 = Q1 * k2)
    (eksum : ksum = 1 / (1 / kap1 + 1 / kap2 + 1 / kap3)) (ew3 : w3 = ksum / kap3) :
    w3 = km2 / (1 + Com) / (k3 + km2 / (1 + Com)) := by
  subst ew3 eksum ekap2 ekap1 ekap3 eQ2 eQ1 eCom
  field_simp
  ring

end WeightOfTheLastStepIn
